import Mathlib

/-!
# Precursor depletion and surface coverage during one dose in a plug-flow channel

A rectangular precursor pulse crosses a channel in plug flow at constant speed u. The initially empty walls take it up irreversibly: ∂θ/∂t = kc(1−θ), with coverage θ, precursor number density c and rate constant k.

In the theorems, x = kc₀τ is the dimensionless dose and y = ksNₛℓ/u the dimensionless length. Here c₀ is the inlet density, τ the time since the pulse front arrived locally, ℓ the distance from the inlet, s the coated area per gas volume, and Nₛ the molecules held per area at saturation.

With E = eˣ+eʸ−1, the model's solution follows from the potential φ = ln E: the relative density is C = c/c₀ = eˣ/E and the coverage is θ = (eˣ−1)/E. Taking x at the pulse's end and y at the outlet, G = x+y−ln E gives the precursor utilisation G/x and the mean coverage G/y.
-/

open Real

namespace PrecursorDepletionAndSurfaceCoverageDuring

/-- The derivative of the potential φ = ln(eˣ + eʸ − 1) with respect to the dose x is the relative precursor density C = eˣ/E. -/
theorem potential_deriv_dose_eq_relative_density (x y : ℝ) (hx : 0 < x) (hy : 0 < y) (hne : exp x + exp y - 1 ≠ 0) :
    deriv (fun x ↦ log (exp x + exp y - 1)) x = exp x / (exp x + exp y - 1) := by
  have hder : HasDerivAt (fun x ↦ log (exp x + exp y - 1)) _ x :=
    (((hasDerivAt_id' _).exp.add_const (exp y)).sub_const 1).log hne
  rw [hder.deriv]
  ring

/-- At fixed dose x, the derivative of the relative precursor density C = eˣ/E with respect to the length y is −eˣeʸ/E². -/
theorem relative_density_deriv_length (x y : ℝ) (hx : 0 < x) (hy : 0 < y) (hne : exp x + exp y - 1 ≠ 0)
    (hne1 : (exp x + exp y - 1) ^ 2 ≠ 0) :
    deriv (fun y ↦ exp x / (exp x + exp y - 1)) y = (-exp x) * exp y / (exp x + exp y - 1) ^ 2 := by
  have hder : HasDerivAt (fun y ↦ exp x / (exp x + exp y - 1)) _ y :=
    (hasDerivAt_const _ (exp x)).fun_div (((hasDerivAt_id' _).exp.const_add (exp x)).sub_const 1) hne
  rw [hder.deriv]
  ring

/-- At fixed length y, the derivative of the coverage θ = (eˣ − 1)/E with respect to the dose x is eˣeʸ/E². -/
theorem coverage_deriv_dose (x y : ℝ) (hx : 0 < x) (hy : 0 < y) (hne : exp x + exp y - 1 ≠ 0)
    (hne1 : (exp x + exp y - 1) ^ 2 ≠ 0) :
    deriv (fun x ↦ (exp x - 1) / (exp x + exp y - 1)) x = exp x * exp y / (exp x + exp y - 1) ^ 2 := by
  have hder : HasDerivAt (fun x ↦ (exp x - 1) / (exp x + exp y - 1)) _ x :=
    ((hasDerivAt_id' _).exp.sub_const 1).fun_div (((hasDerivAt_id' _).exp.add_const (exp y)).sub_const 1) hne
  rw [hder.deriv]
  ring

/-- The function G = x + y − ln E, which gives the utilisation and the mean coverage, satisfies x ∂G/∂x + y ∂G/∂y − G = (E ln E − x eˣ − y eʸ)/E. -/
theorem uptake_function_scaling_identity (x y : ℝ) (hx : 0 < x) (hy : 0 < y) (hne : exp x + exp y - 1 ≠ 0) :
    x * deriv (fun x ↦ x + y - log (exp x + exp y - 1)) x + y * deriv (fun y ↦ x + y - log (exp x + exp y - 1)) y - (x + y - log (exp x + exp y - 1)) = ((exp x + exp y - 1) * log (exp x + exp y - 1) - x * exp x - y * exp y) / (exp x + exp y - 1) := by
  have hder1 : HasDerivAt (fun x ↦ x + y - log (exp x + exp y - 1)) _ x :=
    ((hasDerivAt_id' _).add_const y).fun_sub ((((hasDerivAt_id' _).exp.add_const (exp y)).sub_const 1).log hne)
  have hder2 : HasDerivAt (fun y ↦ x + y - log (exp x + exp y - 1)) _ y :=
    ((hasDerivAt_id' _).const_add x).fun_sub ((((hasDerivAt_id' _).exp.const_add (exp x)).sub_const 1).log hne)
  rw [hder1.deriv, hder2.deriv]
  field_simp
  ring

end PrecursorDepletionAndSurfaceCoverageDuring
